import Mathlib

/-!
# Maximum gain of an upper-sideband varactor converter

A pumped varactor with constant series resistance Rₛ > 0 converts a small signal from the angular frequency ω₁ to ω₂ = ω₁ + ωₚ, where ωₚ is the pump frequency. Signal current flows only at ω₁ and ω₂. The elastance of the junction has the Fourier coefficient S₁ at ωₚ, so its real oscillation there has the amplitude 2|S₁|.

The symbol x is |S₁|²/(ω₁ω₂Rₛ²), and u is the ratio R_g/Rₛ of the source resistance R_g to the series resistance. When the source reactance cancels the average elastance at ω₁, the available gain is (ω₂/ω₁)·x·u/((1 + u)(1 + u + x)). Its maximum over u is (ω₂/ω₁)·x/(1 + √(1 + x))².
-/

open Real

namespace MaximumGainOfAnUpperSideband

/-- The factor (1 + u)(1 + u + x)/u, to which the available gain is inversely proportional at fixed x, ω₁ and ω₂, is the sum of a square and a term independent of the source resistance. -/
theorem inverse_gain_factor_eq_square_add_const (x u : ℝ) (hx : 0 < x) (hu : 0 < u) :
    (1 + u) * (1 + u + x) / u = (√u - √(1 + x) / √u) ^ 2 + (1 + √(1 + x)) ^ 2 := by
  grind

/-- The maximum available gain divided by ω₂/ω₁, which is x/(1 + √(1 + x))², equals (√(1 + x) − 1)/(√(1 + x) + 1). -/
theorem max_gain_fraction_eq_sqrt_ratio (x : ℝ) (hx : 0 < x) :
    x / (1 + √(1 + x)) ^ 2 = (√(1 + x) - 1) / (√(1 + x) + 1) := by
  grind

end MaximumGainOfAnUpperSideband
